import Mathlib

/-!
# Two steps toward the Boyle temperature and its leading quantum correction

Identical particles interact through a central pair potential εf(x), with x the separation in units of σ. T is the reduced temperature (Boltzmann's constant times temperature, divided by ε), and s is the value f(x) at a fixed separation. The classical reduced second virial coefficient, B₀ = 3∫₀^∞(1 − exp(−f/T))x² dx, vanishes at the classical Boyle temperature.

The leading quantum correction is proportional to ∫₀^∞ exp(−f/T) Δf x² dx, with Δf = f″ + 2f′/x. For the Lennard-Jones shape f = 4(x⁻¹² − x⁻⁶), Δf = 528x⁻¹⁴ − 120x⁻⁸. With z = 4/T, expanding exp(zx⁻⁶) and integrating termwise gives two series. After an index shift in the second, their terms of index j share the factor z^((6j−11)/12) Γ((6j−1)/12)/(12·j!), with coefficients 528(6j−1)/12 and −120j respectively.
-/

open Real

namespace TwoStepsTowardTheBoyleTemperature

/-- For T > 0 and a fixed reduced pair energy s, the derivative with respect to T of T(1 − exp(−s/T)), the integrand of T·B₀ without its weight 3x², is 1 − (1 + s/T)exp(−s/T). -/
theorem deriv_temperature_mul_classical_virial_integrand (T s : ℝ) (hT : 0 < T) :
    deriv (fun T ↦ T * (1 - exp ((-s) / T))) T = 1 - (1 + s / T) * exp ((-s) / T) := by
  have hder : HasDerivAt (fun T ↦ T * (1 - exp ((-s) / T))) _ T :=
    (hasDerivAt_id' _).fun_mul (((hasDerivAt_const _ (-s)).fun_div (hasDerivAt_id' _) (by positivity)).exp.const_sub 1)
  rw [hder.deriv]
  field_simp
  ring

/-- The coefficients 528(6j − 1)/12 and −120j, which come from the x⁻¹⁴ and x⁻⁸ parts of the Lennard-Jones Laplacian in the series for the quantum correction, add up to 4(36j − 11). -/
theorem lennard_jones_quantum_series_combined_coefficient (j : ℝ) :
    528 * (6 * j - 1) / 12 - 120 * j = 4 * (36 * j - 11) := by
  ring

end TwoStepsTowardTheBoyleTemperature
